import Mathlib

/-!
# Carrier balance in an illuminated p-i-n photodiode

A reverse-biased p-i-n photodiode below breakdown is lit from the p-side, which injects electrons at x = 0, or from the n-side, which injects holes at x = w. The i-layer has width w and a uniform field; electrons drift towards +x, holes towards −x. Ionisation occurs only there, the state is steady, recombination is neglected, and dark current is subtracted.

An electron creates on average a electron-hole pairs per unit length of drift, a hole b pairs; d = a − b is nonzero. At position x, un is the electron current density divided by the total for light from the p-side, and up is the same ratio for light from the n-side. The hole share is one minus this ratio. The reciprocal current gains are rn for electron injection and rp for hole injection.
-/

open Real

namespace CarrierBalanceInAnIlluminatedP

/-- With electrons injected from the p-side, the given profile of the electron share un has the slope a·un + b·(1 − un) with respect to x. -/
theorem electron_injection_profile_satisfies_carrier_balance (x w a b d rn un : ℝ) (hx : 0 < x) (hw : 0 < w) (ha : 0 < a) (hb : 0 < b) (hne : d ≠ 0)
    (hne1 : a - b ≠ 0) (ed : d = a - b) (ern : rn = (a * exp ((-d) * w) - b) / d)
    (eun : un = exp (d * x) * rn + b * (exp (d * x) - 1) / d) :
    deriv (fun x ↦ exp ((a - b) * x) * ((a * exp ((-(a - b)) * w) - b) / (a - b)) + b * (exp ((a - b) * x) - 1) / (a - b)) x = a * un + b * (1 - un) := by
  subst eun ern ed
  have hder : HasDerivAt (fun x ↦ exp ((a - b) * x) * ((a * exp ((-(a - b)) * w) - b) / (a - b)) + b * (exp ((a - b) * x) - 1) / (a - b)) _ x :=
    (((hasDerivAt_id' _).const_mul (a - b)).exp.mul_const ((a * exp ((-(a - b)) * w) - b) / (a - b))).fun_add (((((hasDerivAt_id' _).const_mul (a - b)).exp.sub_const 1).const_mul b).div_const (a - b))
  rw [hder.deriv]
  field_simp
  ring

/-- With electrons injected from the p-side, the profile of the electron share takes the value rn, the reciprocal electron gain, at x = 0. -/
theorem electron_share_at_p_side_eq_reciprocal_gain (w a b d rn : ℝ) (hw : 0 < w) (ha : 0 < a) (hb : 0 < b) (hne : d ≠ 0) (hne1 : a - b ≠ 0)
    (ed : d = a - b) (ern : rn = (a * exp ((-d) * w) - b) / d) :
    exp ((a - b) * 0) * ((a * exp ((-(a - b)) * w) - b) / (a - b)) + b * (exp ((a - b) * 0) - 1) / (a - b) = rn := by
  subst ern ed
  norm_num

/-- With holes injected from the n-side, the given profile of the electron share up has the slope a·up + b·(1 − up) with respect to x. -/
theorem hole_injection_profile_satisfies_carrier_balance (x a b d up : ℝ) (hx : 0 < x) (ha : 0 < a) (hb : 0 < b) (hne : d ≠ 0) (hne1 : a - b ≠ 0)
    (ed : d = a - b) (eup : up = b * (exp (d * x) - 1) / d) :
    deriv (fun x ↦ b * (exp ((a - b) * x) - 1) / (a - b)) x = a * up + b * (1 - up) := by
  subst eup ed
  have hder : HasDerivAt (fun x ↦ b * (exp ((a - b) * x) - 1) / (a - b)) _ x :=
    ((((hasDerivAt_id' _).const_mul (a - b)).exp.sub_const 1).const_mul b).div_const (a - b)
  rw [hder.deriv]
  field_simp
  ring

/-- With holes injected from the n-side, the hole share of the current at x = w equals rp, the reciprocal hole gain (a − b·exp(d·w))/d. -/
theorem hole_share_at_n_side_eq_reciprocal_gain (w a b d rp : ℝ) (hw : 0 < w) (ha : 0 < a) (hb : 0 < b) (hne : d ≠ 0) (hne1 : a - b ≠ 0)
    (ed : d = a - b) (erp : rp = (a - b * exp (d * w)) / d) :
    1 - b * (exp ((a - b) * w) - 1) / (a - b) = rp := by
  subst erp ed
  field_simp
  ring

end CarrierBalanceInAnIlluminatedP
